import Mathlib

/-!
# Occupation-number identities: one-body energy excess and the idempotency defect of beryllium

Let γ be the one-particle density matrix of an electronic state or ensemble.

First, two electrons occupy four orthonormal spin orbitals. A Hermitian one-body operator h has eigenvalues e1, e2, e3, e4 in ascending order, so its two-electron ground energy is e1 + e2. In its eigenbasis, γ has trace 2 and diagonal elements g1, g2, g3 and 2 − g1 − g2 − g3. The number muc is a reference energy.

Second, beryllium is modelled with a full 1s shell and a ¹S mixture of the 2s² and 2p² configurations, w being the weight of 2p². The two 1s spin orbitals have occupation 1, the two 2s spin orbitals 1 − w, and the six 2p spin orbitals w/3. The idempotency defect Tr(γ − γ²) is the sum of n(1 − n) over these occupations n.
-/

open Real

namespace OccupationNumberIdentitiesOneBodyEnergy

/-- For two electrons in four spin orbitals and any muc, the mean one-body energy minus (e1 + e2) equals the sum of (muc − level energy) × (1 − occupation) over levels 1 and 2, plus the sum of (level energy − muc) × occupation over levels 3 and 4. -/
theorem energy_excess_as_hole_and_particle_terms (e1 e2 e3 e4 g1 g2 g3 muc : ℝ) :
    e1 * g1 + e2 * g2 + e3 * g3 + e4 * (2 - g1 - g2 - g3) - (e1 + e2) = (muc - e1) * (1 - g1) + (muc - e2) * (1 - g2) + (e3 - muc) * g3 + (e4 - muc) * (2 - g1 - g2 - g3) := by
  ring

/-- The contributions n(1 − n) of two 2s spin orbitals with occupation 1 − w and six 2p spin orbitals with occupation w/3 add up to 4w − 8w²/3. -/
theorem beryllium_idempotency_defect_in_terms_of_2p_weight (w : ℝ) :
    2 * w * (1 - w) + 6 * (w / 3) * (1 - w / 3) = 4 * w - 8 * w ^ 2 / 3 := by
  ring

end OccupationNumberIdentitiesOneBodyEnergy
